import Mathlib

/-!
# Soft photons in Bhabha scattering: emission orders and the radiation prefactor

In Bhabha scattering, e⁻e⁺ → e⁻e⁺, the external charged particles (legs) emit soft photons. Units are ħ = c = 1. In the soft approximation, each propagator denominator of a leg keeps only terms linear in the photon momenta.

For an outgoing leg of four-momentum p emitting photons of four-momenta k₁, k₂, k₃, the symbols a1, a2, a3 stand for p·k₁, p·k₂, p·k₃. They are taken real and positive, with the infinitesimal i0 omitted. Moving inward from the free end of the leg, the denominators are partial sums of these products.

A real photon of energy ω carries the weight e²(−J·J*) d³k/((2π)³ 2ω) in the cross section, where J is the emission current of the legs. The symbol a, without a number, is the fine-structure constant α, so e² = 4πa.
-/

open Real

namespace SoftPhotonsInBhabhaScatteringEmission

/-- For three soft photons emitted from one leg, with a1, a2, a3 positive, the sum of 1/(a1(a1 + a2)(a1 + a2 + a3)) over all six orders of emission equals 1/(a1·a2·a3), a product of one factor per photon. -/
theorem sum_over_three_photon_emission_orders_factorises (a1 a2 a3 : ℝ) (ha1 : 0 < a1) (ha2 : 0 < a2) (ha3 : 0 < a3) :
    (1 / (a1 * (a1 + a2)) + 1 / (a2 * (a1 + a2)) + 1 / (a1 * (a1 + a3)) + 1 / (a3 * (a1 + a3)) + 1 / (a2 * (a2 + a3)) + 1 / (a3 * (a2 + a3))) / (a1 + a2 + a3) = 1 / (a1 * a2 * a3) := by
  field_simp
  ring

/-- The squared charge e² = 4πα, multiplied by the full solid angle 4π and divided by the photon phase-space factor 2(2π)³, equals α/π. -/
theorem photon_weight_prefactor_eq_alpha_div_pi (a : ℝ) (ha : 0 < a) :
    4 * π * a * 4 * π / (2 * (2 * π) ^ 3) = a / π := by
  field_simp
  ring

end SoftPhotonsInBhabhaScatteringEmission
